import Mathlib

/-!
# Growth of cobalt silicide precipitates in silicon: steady diffusion profile and partial fractions of the rate law

Excess cobalt dissolved in silicon collects at constant temperature in a fixed number of equal spherical silicide particles. Around one particle of radius r, the steady concentration at distance p from its centre is Cf − (Cf − Ci)·r/p. Here Ci is the equilibrium concentration held at the surface, and Cf is the concentration far away. By Fick's law, the inward flow of atoms through a sphere of radius p is the diffusion coefficient times 4πp² times the derivative of this profile with respect to p.

With the atom balance, the precipitated fraction w obeys dw/dt = k·w^(1/3)·(1 − w), where t is time and k a rate constant. The variable y = w^(1/3) is the ratio of the present to the final particle radius. In terms of y, the rate law reads k·dt = 3y·dy/(1 − y³).
-/

open Real

namespace GrowthOfCobaltSilicidePrecipitatesIn

/-- For positive p, r, Ci and Cf, the sphere area 4πp² times the radial derivative of the steady concentration profile equals 4πr(Cf − Ci). This product is independent of the distance p and proportional to the particle radius r. -/
theorem sphere_area_times_concentration_gradient_independent_of_distance (p r Ci Cf : ℝ) (hp : 0 < p) (hr : 0 < r) (hCi : 0 < Ci) (hCf : 0 < Cf) :
    4 * π * p ^ 2 * deriv (fun p ↦ Cf - (Cf - Ci) * r / p) p = 4 * π * r * (Cf - Ci) := by
  have hder : HasDerivAt (fun p ↦ Cf - (Cf - Ci) * r / p) _ p :=
    ((hasDerivAt_const _ ((Cf - Ci) * r)).fun_div (hasDerivAt_id' _) (by positivity)).const_sub Cf
  rw [hder.deriv]
  field_simp
  ring

/-- For a positive radius ratio y other than 1, the integrand 3y/(1 − y³) of the separated rate law equals 1/(1 − y) + (y − 1)/(1 + y + y²). -/
theorem rate_law_integrand_partial_fractions (y : ℝ) (hy : 0 < y) (hne : 1 - y ≠ 0) (hne1 : 1 - y ^ 3 ≠ 0) :
    1 / (1 - y) + (y - 1) / (1 + y + y ^ 2) = 3 * y / (1 - y ^ 3) := by
  field_simp
  ring

end GrowthOfCobaltSilicidePrecipitatesIn
